import Mathlib

/-!
# Correlation and response of a Brownian mode after its release

A coordinate x with unit mobility moves in a harmonic potential of stiffness k, driven by Gaussian white noise of temperature T (in energy units). It is released at time 0 and observed at an earlier time s and a later time t. Cs is the correlation ⟨x(t)x(s)⟩ after release from x = 0. Cb is the same correlation when the initial position has mean zero and variance v₀, independent of the noise, with b1 = 1 − k v₀/T. Rs is the response of the mean of x(t) to a field pulse of unit area at s.

The last theorem concerns a field in two dimensions, released from zero, that obeys ∂φ/∂t = ∇²φ + white noise. Its local fluctuation-dissipation ratio, T times the response divided by the s-derivative of the correlation at one point, is 1/(1 + (t − s)/(t + s)).
-/

open Real

namespace CorrelationAndResponseOfABrownian

/-- The variance (T/k)(1 − e^(−2ks)) after release from x = 0 changes with s at the rate −2k times itself plus 2T. -/
theorem variance_satisfies_second_moment_equation (s k T : ℝ) (hs : 0 < s) (hk : 0 < k) (hT : 0 < T) :
    deriv (fun s ↦ T / k * (1 - exp ((-2) * k * s))) s = (-2) * k * (T / k * (1 - exp ((-2) * k * s))) + 2 * T := by
  have hder : HasDerivAt (fun s ↦ T / k * (1 - exp ((-2) * k * s))) _ s :=
    (((hasDerivAt_id' _).const_mul ((-2) * k)).exp.const_sub 1).const_mul (T / k)
  rw [hder.deriv]
  field_simp
  ring

/-- The derivative of the correlation with respect to the earlier time s equals 2T times the response minus k times the correlation, for release from x = 0. -/
theorem deriv_correlation_earlier_time_eq_response_sub_restoring (t s k T Cs Rs : ℝ) (ht : 0 < t) (hs : 0 < s) (hk : 0 < k) (hT : 0 < T)
    (eCs : Cs = T / k * (exp ((-k) * (t - s)) - exp ((-k) * (t + s))))
    (eRs : Rs = exp ((-k) * (t - s))) :
    deriv (fun s ↦ T / k * (exp ((-k) * (t - s)) - exp ((-k) * (t + s)))) s = 2 * T * Rs - k * Cs := by
  subst eRs eCs
  have hder : HasDerivAt (fun s ↦ T / k * (exp ((-k) * (t - s)) - exp ((-k) * (t + s)))) _ s :=
    ((((hasDerivAt_id' _).const_sub t).const_mul (-k)).exp.fun_sub (((hasDerivAt_id' _).const_add t).const_mul (-k)).exp).const_mul (T / k)
  rw [hder.deriv]
  field_simp
  ring

/-- Adding the initial variance (1 − b1)T/k, damped by e^(−k(t+s)), to the correlation for release from x = 0 gives the correlation for a spread of initial positions. -/
theorem correlation_add_initial_variance_term (t s k T b1 Cb Cs : ℝ) (ht : 0 < t) (hs : 0 < s) (hk : 0 < k) (hT : 0 < T) (hb1 : 0 < b1)
    (eCb : Cb = T / k * exp ((-k) * (t - s)) - b1 * T / k * exp ((-k) * (t + s)))
    (eCs : Cs = T / k * (exp ((-k) * (t - s)) - exp ((-k) * (t + s)))) :
    Cs + (1 - b1) * T / k * exp ((-k) * (t + s)) = Cb := by
  subst eCs eCb
  ring

/-- For the two-dimensional field, the local fluctuation-dissipation ratio is 2/3 when the later time is three times the earlier one. -/
theorem local_ratio_two_dim_at_triple_age (s : ℝ) (hs : 0 < s) (hne : 1 + (3 * s - s) / (3 * s + s) ≠ 0) :
    1 / (1 + (3 * s - s) / (3 * s + s)) = 2 / 3 := by
  field_simp
  ring

end CorrelationAndResponseOfABrownian
